import Mathlib

/-!
# Migration of a spherical melt inclusion in a temperature gradient

A gallium-rich liquid sphere of radius a migrates through gallium arsenide under a far-field temperature gradient G. Premises: steady heat conduction (conductivities Ks solid, Kl liquid; kap = Kl/Ks), steady arsenic diffusion in the liquid only (diffusivity Df), a straight liquidus, and an isotropic interface with latent heat per volume Lh, kinetic coefficient mob and Gibbs–Thomson coefficient Gm. Th is the solid's arsenic fraction minus the liquidus fraction at the central temperature, all divided by the liquidus slope dC/dT.

Taken as given, to lowest order in aG/Th, are the speed vS = v0S/(1+LamS+(akS+acS)/a) and the inner temperature gradient GLs = (3Ks·G−Lh·vS)/(2Ks+Kl). Here fS = 3Ks/(2Ks+Kl) is the conductivity factor, v0S = Df·fS·G/Th the diffusion-limited speed, LamS = Lh·Df/(Th·(2Ks+Kl)) the latent-heat number, akS = Df/(mob·Th) the kinetic length, acS = 2Gm/Th the capillary length, vLat = v0S/(1+LamS) the large-radius speed, and axS = (akS+acS)/(1+LamS) the crossover radius.
-/

open Real

namespace MigrationOfASphericalMeltInclusion

/-- When the liquid's conductivity is kap times the solid's, the conductivity factor 3Ks/(2Ks + Kl) equals 3/(2 + kap). -/
theorem conductivity_factor_in_terms_of_conductivity_ratio (Ks kap : ℝ) (hKs : 0 < Ks) (hkap : 0 < kap) :
    3 * Ks / (2 * Ks + kap * Ks) = 3 / (2 + kap) := by
  field_simp

/-- With the migration speed vS inserted, the temperature gradient inside the inclusion is fS·G reduced by the fraction LamS/(1 + LamS + (akS + acS)/a). -/
theorem inner_gradient_reduced_by_latent_heat (a G Ks Kl Lh Df Th mob Gm LamS acS akS fS v0S vS GLs : ℝ) (ha : 0 < a) (hG : 0 < G)
    (hKs : 0 < Ks) (hKl : 0 < Kl) (hLh : 0 < Lh) (hDf : 0 < Df) (hTh : 0 < Th)
    (hmob : 0 < mob) (hGm : 0 < Gm) (eLamS : LamS = Lh * Df / (Th * (2 * Ks + Kl)))
    (eacS : acS = 2 * Gm / Th) (eakS : akS = Df / (mob * Th))
    (efS : fS = 3 * Ks / (2 * Ks + Kl)) (ev0S : v0S = Df * fS * G / Th)
    (evS : vS = v0S / (1 + LamS + (akS + acS) / a))
    (eGLs : GLs = (3 * Ks * G - Lh * vS) / (2 * Ks + Kl)) :
    GLs = fS * G * (1 - LamS / (1 + LamS + (akS + acS) / a)) := by
  subst eGLs evS ev0S efS eakS eacS eLamS
  field_simp

/-- At the speed vLat = v0S/(1 + LamS), which neglects the kinetic and capillary lengths, the temperature gradient inside the inclusion equals fS·G/(1 + LamS). -/
theorem inner_gradient_without_kinetics_and_capillarity (G Ks Kl Lh Df Th LamS fS v0S vLat : ℝ) (hG : 0 < G) (hKs : 0 < Ks) (hKl : 0 < Kl)
    (hLh : 0 < Lh) (hDf : 0 < Df) (hTh : 0 < Th)
    (eLamS : LamS = Lh * Df / (Th * (2 * Ks + Kl))) (efS : fS = 3 * Ks / (2 * Ks + Kl))
    (ev0S : v0S = Df * fS * G / Th) (evLat : vLat = v0S / (1 + LamS)) :
    (3 * Ks * G - Lh * vLat) / (2 * Ks + Kl) = fS * G / (1 + LamS) := by
  subst evLat ev0S efS eLamS
  field_simp
  ring

/-- The migration speed of an inclusion of radius a equals the large-radius speed vLat times a/(a + axS). -/
theorem speed_in_terms_of_crossover_radius (a G Ks Kl Lh Df Th mob Gm LamS acS akS axS fS v0S vLat vS : ℝ) (ha : 0 < a) (hG : 0 < G)
    (hKs : 0 < Ks) (hKl : 0 < Kl) (hLh : 0 < Lh) (hDf : 0 < Df) (hTh : 0 < Th)
    (hmob : 0 < mob) (hGm : 0 < Gm) (eLamS : LamS = Lh * Df / (Th * (2 * Ks + Kl)))
    (eacS : acS = 2 * Gm / Th) (eakS : akS = Df / (mob * Th))
    (eaxS : axS = (akS + acS) / (1 + LamS)) (efS : fS = 3 * Ks / (2 * Ks + Kl))
    (ev0S : v0S = Df * fS * G / Th) (evLat : vLat = v0S / (1 + LamS))
    (evS : vS = v0S / (1 + LamS + (akS + acS) / a)) :
    vS = vLat * a / (a + axS) := by
  subst evS evLat ev0S efS eaxS eakS eacS eLamS
  field_simp

/-- The ratio of the capillary length to the kinetic length is 2·Gm·mob/Df. -/
theorem ratio_of_capillary_to_kinetic_length (Df Th mob Gm acS akS : ℝ) (hDf : 0 < Df) (hTh : 0 < Th) (hmob : 0 < mob) (hGm : 0 < Gm)
    (eacS : acS = 2 * Gm / Th) (eakS : akS = Df / (mob * Th)) :
    acS / akS = 2 * Gm * mob / Df := by
  subst eakS eacS
  field_simp

/-- Doubling the radius from a to 2a, with all other parameters fixed, multiplies the migration speed by 2(a + axS)/(2a + axS). -/
theorem speed_factor_on_doubling_radius (a G Ks Kl Lh Df Th mob Gm LamS acS akS axS fS v0S vS : ℝ) (ha : 0 < a) (hG : 0 < G)
    (hKs : 0 < Ks) (hKl : 0 < Kl) (hLh : 0 < Lh) (hDf : 0 < Df) (hTh : 0 < Th)
    (hmob : 0 < mob) (hGm : 0 < Gm) (eLamS : LamS = Lh * Df / (Th * (2 * Ks + Kl)))
    (eacS : acS = 2 * Gm / Th) (eakS : akS = Df / (mob * Th))
    (eaxS : axS = (akS + acS) / (1 + LamS)) (efS : fS = 3 * Ks / (2 * Ks + Kl))
    (ev0S : v0S = Df * fS * G / Th) (evS : vS = v0S / (1 + LamS + (akS + acS) / a)) :
    Df * (3 * Ks / (2 * Ks + Kl)) * G / Th / (1 + Lh * Df / (Th * (2 * Ks + Kl)) + (Df / (mob * Th) + 2 * Gm / Th) / (2 * a)) / vS = 2 * (a + axS) / (2 * a + axS) := by
  subst evS ev0S efS eaxS eakS eacS eLamS
  field_simp

end MigrationOfASphericalMeltInclusion
